import Mathlib

/-!
# Electron motion and pulsed breakdown threshold in a microwave field

A uniform microwave field acts on electrons in a gas at fixed temperature. An electron of charge −q and mass mass feels the field A cos(w t), with amplitude A, angular frequency w and time t. Its mean velocity is vel, and g is its momentum-transfer collision frequency, independent of energy.

For breakdown by a pulse at pressure P, the ionisation frequency must equal dd/P + G. Here dd/P is the loss rate by free diffusion to the walls, and G is the logarithm of the required density growth ratio divided by the pulse length. There is no attachment. The ionisation frequency is proportional to P (E/P)ⁿ, with E the effective field and n the exponent. The collision frequency is proportional to P, and cc·P is its ratio to the angular frequency. The share of diffusion in dd/P + G is phis.
-/

open Real

namespace ElectronMotionAndPulsedBreakdownThreshold

/-- The stated oscillating mean velocity of an electron satisfies the equation of motion with the microwave force and collisional drag. -/
theorem oscillating_velocity_satisfies_equation_of_motion (t w g q mass A vel : ℝ) (ht : 0 < t) (hw : 0 < w) (hg : 0 < g) (hq : 0 < q)
    (hmass : 0 < mass) (hA : 0 < A)
    (evel : vel = (-(q * A / mass)) * (g * cos (w * t) + w * sin (w * t)) / (g ^ 2 + w ^ 2)) :
    deriv (fun t ↦ (-(q * A / mass)) * (g * cos (w * t) + w * sin (w * t)) / (g ^ 2 + w ^ 2)) t + g * vel = (-(q * A / mass)) * cos (w * t) := by
  subst evel
  have hder : HasDerivAt (fun t ↦ (-(q * A / mass)) * (g * cos (w * t) + w * sin (w * t)) / (g ^ 2 + w ^ 2)) _ t :=
    (((((hasDerivAt_id' _).const_mul w).cos.const_mul g).fun_add (((hasDerivAt_id' _).const_mul w).sin.const_mul w)).const_mul (-(q * A / mass))).div_const (g ^ 2 + w ^ 2)
  rw [hder.deriv]
  field_simp
  ring

/-- The logarithmic slope of the pulsed threshold field with respect to pressure is x²/(1 + x²) − (1 + phis)/n, where x = cc·P. The differentiated expression is the logarithm of the root-mean-square threshold field up to a pressure-independent constant. -/
theorem log_slope_of_pulsed_threshold_field_in_pressure (P G dd cc n phis : ℝ) (hP : 0 < P) (hG : 0 < G) (hdd : 0 < dd) (hcc : 0 < cc)
    (hn : 0 < n) (ephis : phis = dd / P / (dd / P + G)) :
    P * deriv (fun P ↦ log P + (log (dd / P + G) - log P) / n + log (1 + 1 / (cc * P) ^ 2) / 2) P = (cc * P) ^ 2 / (1 + (cc * P) ^ 2) - (1 + phis) / n := by
  subst ephis
  have hder : HasDerivAt (fun P ↦ log P + (log (dd / P + G) - log P) / n + log (1 + 1 / (cc * P) ^ 2) / 2) _ P :=
    (((hasDerivAt_id' _).log (by positivity)).fun_add ((((((hasDerivAt_const _ dd).fun_div (hasDerivAt_id' _) (by positivity)).add_const G).log (by positivity)).fun_sub ((hasDerivAt_id' _).log (by positivity))).div_const n)).fun_add (((((hasDerivAt_const _ 1).fun_div (((hasDerivAt_id' _).const_mul cc).fun_pow 2) (by positivity)).const_add 1).log (by positivity)).div_const 2)
  rw [hder.deriv]
  field_simp
  ring

end ElectronMotionAndPulsedBreakdownThreshold
